import Mathlib

/-!
# Two ions in spherical cavities of a dielectric: apparent surface charge and C-PCM factors

Two point charges q₁, q₂ sit at the centres of non-overlapping spherical cavities, a distance d apart, in a linear, homogeneous, isotropic dielectric without mobile charges. The static relative permittivity is ep in the dielectric and 1 inside the cavities; units are Gaussian. Polarization is represented by an apparent surface charge (ASC) on the spheres, expanded in Legendre polynomials of order l (a real number in the theorems). In the ASC equation on one sphere, component l of this density is multiplied by 2π[(ep + 1)/(ep − 1) + 1/(2l + 1)], the second term coming from the sphere's own field. The conductor-like polarizable continuum model (C-PCM) instead imposes a conductor condition scaled by f = (ep − 1)/(ep + xx), where xx is its scaling parameter, and gives the interaction free energy (1 − f)q₁q₂/d. The theorems are algebraic identities for these two factors.
-/

open Real

namespace TwoIonsInSphericalCavitiesOf

/-- For order l > 0 and permittivity ep > 0 with ep ≠ 1, the factor (ep + 1)/(ep − 1) + 1/(2l + 1) in the ASC equation of a sphere equals 2[(l + 1)ep + l]/[(ep − 1)(2l + 1)]. -/
theorem asc_multipole_factor_over_common_denominator (l ep : ℝ) (hl : 0 < l) (hep : 0 < ep) (hne : ep - 1 ≠ 0)
    (hne1 : (ep - 1) * (2 * l + 1) ≠ 0) :
    (ep + 1) / (ep - 1) + 1 / (2 * l + 1) = 2 * ((l + 1) * ep + l) / ((ep - 1) * (2 * l + 1)) := by
  field_simp
  ring

/-- For permittivity ep > 0 and scaling parameter xx > 0, the C-PCM screening factor 1 − f, with f = (ep − 1)/(ep + xx), equals (1 + xx)/(ep + xx). -/
theorem cpcm_screening_factor_as_single_fraction (ep xx : ℝ) (hep : 0 < ep) (hxx : 0 < xx) :
    1 - (ep - 1) / (ep + xx) = (1 + xx) / (ep + xx) := by
  field_simp
  ring

end TwoIonsInSphericalCavitiesOf
